# An orbitally quenched ion at second order: the Pryce spin Hamiltonian

Let an ion have a non-degenerate ground orbital $|0\rangle$ with a real wavefunction, so that $\langle 0|L_a|0\rangle=0$, and finitely many real excited orbitals $|n\rangle$ at energies $D_n$ above it. Spin–orbit coupling $\lambda$ and a magnetic field $B$ act through

$$V=\lambda\,L\cdot S+\mu\,B\cdot(L+2S),$$

with $\mu$ the Bohr magneton, $L$ and $S$ in units of $\hbar$, and the free-spin $g$-factor set to 2. For an ion with several open-shell electrons, $L$ and $S$ are the total angular momenta, and each "orbital" is a many-electron orbital state with the same total spin as the ground state. The diamagnetic term, quadratic in $B$, is left out; at the order kept here it only shifts all spin levels equally. The task is to find the operator that acts on the spin alone.

The components $a=0,1,2$ stand for $x,y,z$. Between real orbitals $L_a$ is imaginary, so $\langle n|L_a|0\rangle=i\,k_{na}$ with $k_{na}$ real. In Lean, `N` labels the excited orbitals, `m` the spin basis states, and `lam` is $\lambda$.

```lean
import Mathlib

open Matrix

namespace PryceSpinHamiltonian

noncomputable section

variable {m N : Type*} [Fintype m] [DecidableEq m] [Fintype N]
```

The orbitals enter through the real tensor $\Lambda_{ab}=\sum_n k_{na}k_{nb}/D_n$.

```lean
/-- The orbital tensor `Λ_ab = ∑ n, k_na k_nb / D_n`, for nonzero excitation energies `D_n`. -/
def orbitalTensor (k : N → Fin 3 → ℝ) (D : N → ℝ) : Matrix (Fin 3) (Fin 3) ℝ :=
  Matrix.of fun a b => ∑ n, k n a * k n b / D n
```

For three matrices $F_a$, write $F\cdot\Lambda\cdot F=\sum_{ab}\Lambda_{ab}F_aF_b$, with the operators in that order.

```lean
/-- The operator `F·Λ·F` for a vector `F` of three matrices. -/
def quadForm (Λ : Matrix (Fin 3) (Fin 3) ℝ) (F : Fin 3 → Matrix m m ℂ) : Matrix m m ℂ :=
  ∑ a, ∑ b, Λ a b • (F a * F b)
```

The g-tensor is $g=2(1-\lambda\Lambda)$.

```lean
/-- The g-tensor `g = 2 (1 - lam Λ)`. -/
def gTensor (lam : ℝ) (Λ : Matrix (Fin 3) (Fin 3) ℝ) : Matrix (Fin 3) (Fin 3) ℝ :=
  Matrix.of fun a b => 2 * ((1 : Matrix (Fin 3) (Fin 3) ℝ) a b - lam * Λ a b)
```

The operator that multiplies $L$ in $V$ is $F=\lambda S+\mu B$, where $B_a$ stands for $B_a$ times the identity.

```lean
/-- The vector operator `lam S + μ B` that multiplies the orbital angular momentum in
`lam L·S + μ B·L`. -/
def orbitalField (lam μ : ℝ) (B : Fin 3 → ℝ) (S : Fin 3 → Matrix m m ℂ) :
    Fin 3 → Matrix m m ℂ :=
  fun a => lam • S a + (μ * B a) • (1 : Matrix m m ℂ)
```

Its component along $k_n$ is $K_n=k_n\cdot F$. Then $\langle n|V|0\rangle=iK_n$ and $\langle 0|V|n\rangle=-iK_n$; the term $2\mu B\cdot S$ drops out because the orbitals are orthogonal.

```lean
/-- The component `k·F` of a vector operator `F` along a real vector `k`. -/
def along (k : Fin 3 → ℝ) (F : Fin 3 → Matrix m m ℂ) : Matrix m m ℂ :=
  ∑ a, k a • F a
```

The Pryce Hamiltonian is $H_P=-\lambda^2S\cdot\Lambda\cdot S+\mu B\cdot g\cdot S-\mu^2B\cdot\Lambda\cdot B$.

```lean
/-- The Pryce Hamiltonian `-lam² S·Λ·S + μ B·g·S - μ² B·Λ·B` with `g = 2 (1 - lam Λ)`. -/
def pryce (lam μ : ℝ) (B : Fin 3 → ℝ) (Λ : Matrix (Fin 3) (Fin 3) ℝ)
    (S : Fin 3 → Matrix m m ℂ) : Matrix m m ℂ :=
  -(lam ^ 2 • quadForm Λ S) + μ • (∑ a, ∑ b, (B a * gTensor lam Λ a b) • S b)
    - (μ ^ 2 * ∑ a, ∑ b, B a * Λ a b * B b) • (1 : Matrix m m ℂ)
```

Except in (g), the $S_a$ are arbitrary complex square matrices of one size; no commutation relations are used.

## (a) Summing the squared couplings

Show that for any three matrices $F_a$

$$\sum_n \frac{(k_n\cdot F)^2}{D_n}=F\cdot\Lambda\cdot F .$$

**Solution.** Expand the square without reordering: $(k_n\cdot F)^2=\sum_{ab}k_{na}k_{nb}F_aF_b$. Divide by $D_n$, sum over $n$, and exchange the sums. The coefficient of $F_aF_b$ is $\Lambda_{ab}$.

In Lean, `Finset.sum_congr` reduces the claim to a single $n$, and `module` compares the coefficients of the products.

```lean
/-- The squares `(k_n·F)²`, weighted by the inverse excitation energies, add up to `F·Λ·F`. -/
theorem sum_squares_eq_quadForm (k : N → Fin 3 → ℝ) (D : N → ℝ)
    (F : Fin 3 → Matrix m m ℂ) :
    ∑ n, (D n)⁻¹ • (along (k n) F * along (k n) F) = quadForm (orbitalTensor k D) F := by
  simp only [quadForm, orbitalTensor, along, Matrix.of_apply, Fin.sum_univ_three,
    Finset.sum_smul, ← Finset.sum_add_distrib]
  refine Finset.sum_congr rfl fun n _ => ?_
  -- the order of the operators is kept while the square is expanded
  simp only [add_mul, mul_add, smul_mul_assoc, mul_smul_comm]
  module
```

## (b) Separating spin and field

For symmetric $\Lambda$ and $F=\lambda S+\mu B$, show that

$$F\cdot\Lambda\cdot F=\lambda^2S\cdot\Lambda\cdot S+2\lambda\mu\,B\cdot\Lambda\cdot S+\mu^2B\cdot\Lambda\cdot B .$$

**Solution.** The field components are numbers and commute with the spin matrices, so

$$F_aF_b=\lambda^2S_aS_b+\lambda\mu(B_bS_a+B_aS_b)+\mu^2B_aB_b .$$

Multiply by $\Lambda_{ab}$ and sum. Since $\Lambda_{ab}=\Lambda_{ba}$, the two mixed terms are equal after renaming indices.

The facts `h10`, `h20` and `h21` express this symmetry entry by entry.

```lean
/-- For a symmetric tensor `Λ`, the quadratic form of `lam S + μ B` splits into a spin-spin,
a spin-field and a field-field part. -/
theorem quadForm_orbitalField (lam μ : ℝ) (B : Fin 3 → ℝ) (S : Fin 3 → Matrix m m ℂ)
    {Λ : Matrix (Fin 3) (Fin 3) ℝ} (h : Λ.IsSymm) :
    quadForm Λ (orbitalField lam μ B S) =
      lam ^ 2 • quadForm Λ S + (2 * lam * μ) • (∑ a, ∑ b, (B a * Λ a b) • S b)
        + (μ ^ 2 * ∑ a, ∑ b, B a * Λ a b * B b) • (1 : Matrix m m ℂ) := by
  have h10 : Λ 1 0 = Λ 0 1 := h.apply 0 1
  have h20 : Λ 2 0 = Λ 0 2 := h.apply 0 2
  have h21 : Λ 2 1 = Λ 1 2 := h.apply 1 2
  simp only [quadForm, orbitalField, Fin.sum_univ_three, h10, h20, h21, add_mul, mul_add,
    smul_mul_assoc, mul_smul_comm, mul_one, one_mul]
  module
```

## (c) The orbital part of the Zeeman term

Show that

$$B\cdot g\cdot S=2\,B\cdot S-2\lambda\,B\cdot\Lambda\cdot S .$$

**Solution.** Insert $g_{ab}=2\delta_{ab}-2\lambda\Lambda_{ab}$ into $\sum_{ab}B_ag_{ab}S_b$. The Kronecker delta leaves $2\sum_aB_aS_a$, and the rest is the second term.

Lean evaluates the delta at all nine index pairs.

```lean
omit [Fintype m] [DecidableEq m] in
/-- The Zeeman term `B·g·S` is the free-spin term `2 B·S` minus the orbital part
`2 lam B·Λ·S`. -/
theorem zeeman_split (lam : ℝ) (B : Fin 3 → ℝ) (Λ : Matrix (Fin 3) (Fin 3) ℝ)
    (S : Fin 3 → Matrix m m ℂ) :
    ∑ a, ∑ b, (B a * gTensor lam Λ a b) • S b =
      (2 : ℝ) • (∑ a, B a • S a) - (2 * lam) • (∑ a, ∑ b, (B a * Λ a b) • S b) := by
  simp only [gTensor, Matrix.of_apply, Fin.sum_univ_three, Matrix.one_apply, Fin.reduceEq,
    ↓reduceIte]
  module
```

## (d) Eliminating the excited orbitals

To first order, a spin state $\chi$ on the ground orbital becomes $|0\rangle\chi+\sum_n|n\rangle X_n\chi$, where the matrices $X_n$ solve $D_nX_n=-iK_n$. Assume $D_n\neq0$: no excited orbital is degenerate with the ground orbital. Show that

$$2\mu\,B\cdot S+\sum_n(-iK_n)X_n=H_P .$$

**Solution.** Dividing by $D_n$ gives $X_n=-iK_n/D_n$, hence $(-iK_n)X_n=-K_n^2/D_n$. By (a) the sum is $-F\cdot\Lambda\cdot F$. The tensor is symmetric because $k_{na}k_{nb}=k_{nb}k_{na}$, so (b) turns the left side into

$$2\mu B\cdot S-\lambda^2S\cdot\Lambda\cdot S-2\lambda\mu B\cdot\Lambda\cdot S-\mu^2B\cdot\Lambda\cdot B .$$

By (c), the first and third terms together are $\mu B\cdot g\cdot S$.

The hypothesis `hX` is the first-order equation, `hx` solves it, and `hterm` gives the contribution of one orbital. The second-order formula on the left is the starting point; that its eigenvalues approximate the low levels of the real ion is an assumption of perturbation theory.

```lean
/-- Let the orbital matrix elements be `⟨n|L_a|0⟩ = i k_na`, and let the admixtures `X_n` solve
the first-order equation `D_n X_n = -⟨n|V|0⟩` with nonzero `D_n`. Then the spin Hamiltonian
`2 μ B·S + ∑ n, ⟨0|V|n⟩ X_n` is the Pryce Hamiltonian. -/
theorem pryce_hamiltonian (lam μ : ℝ) (B : Fin 3 → ℝ) (S : Fin 3 → Matrix m m ℂ)
    (k : N → Fin 3 → ℝ) (D : N → ℝ) (hD : ∀ n, D n ≠ 0) (X : N → Matrix m m ℂ)
    (hX : ∀ n, D n • X n = -(Complex.I • along (k n) (orbitalField lam μ B S))) :
    (2 * μ) • (∑ a, B a • S a)
        + ∑ n, ((-Complex.I) • along (k n) (orbitalField lam μ B S)) * X n
      = pryce lam μ B (orbitalTensor k D) S := by
  have hsymm : (orbitalTensor k D).IsSymm := by
    ext a b
    simp only [orbitalTensor, Matrix.transpose_apply, Matrix.of_apply]
    exact Finset.sum_congr rfl fun n _ => by ring
  -- each excited orbital contributes the operator -(k_n·F)² / D_n
  have hterm : ∀ n, ((-Complex.I) • along (k n) (orbitalField lam μ B S)) * X n =
      -((D n)⁻¹ • (along (k n) (orbitalField lam μ B S)
        * along (k n) (orbitalField lam μ B S))) := by
    intro n
    have hx : X n = (D n)⁻¹ • -(Complex.I • along (k n) (orbitalField lam μ B S)) := by
      rw [← hX n, smul_smul, inv_mul_cancel₀ (hD n), one_smul]
    rw [hx, mul_smul_comm, neg_smul, neg_mul_neg, smul_mul_smul_comm, Complex.I_mul_I,
      neg_smul, one_smul, smul_neg]
  rw [Finset.sum_congr rfl fun n _ => hterm n, Finset.sum_neg_distrib,
    sum_squares_eq_quadForm, quadForm_orbitalField lam μ B S hsymm, pryce, zeeman_split]
  module
```

To apply this model, tabulate the vectors $k_n$ and the gaps, then build $\Lambda$ and $g$. Take one hole in $d_{x^2-y^2}$, as in tetragonally elongated Cu(II) complexes. Up to sign, the nonzero elements are $k=2$ along $z$ to $d_{xy}$ (gap $\Delta$), and $k=1$ along $x$ to $d_{yz}$ and along $y$ to $d_{xz}$ (gap $\Delta'$ each). So $\Lambda=\mathrm{diag}(1/\Delta',1/\Delta',4/\Delta)$, which gives $g_{zz}=2-8\lambda/\Delta$ and $g_{xx}=g_{yy}=2-2\lambda/\Delta'$. With $\lambda<0$ for the hole, all three exceed 2.

## (e) The sign of the field-only term

Let all $D_n>0$, so that $|0\rangle$ is the lowest orbital, and let $k_n\cdot B\neq0$ for some $n$. Show that

$$B\cdot\Lambda\cdot B>0 .$$

**Solution.** Inserting the definition of $\Lambda$ gives $B\cdot\Lambda\cdot B=\sum_n(k_n\cdot B)^2/D_n$. No term is negative, and at least one is positive.

The identity is `hsum`; `Finset.sum_pos'` does the rest. In $H_P$ this term lowers every spin level by the same amount, $\mu^2B\cdot\Lambda\cdot B$.

```lean
/-- If all excitation energies are positive and the field `B` couples to at least one excited
orbital, then `B·Λ·B` is strictly positive. -/
theorem field_term_pos (k : N → Fin 3 → ℝ) (D : N → ℝ) (hD : ∀ n, 0 < D n)
    (B : Fin 3 → ℝ) (hB : ∃ n, ∑ a, k n a * B a ≠ 0) :
    0 < ∑ a, ∑ b, B a * orbitalTensor k D a b * B b := by
  have hsum : ∑ a, ∑ b, B a * orbitalTensor k D a b * B b =
      ∑ n, (∑ a, k n a * B a) ^ 2 / D n := by
    simp only [orbitalTensor, Matrix.of_apply, Fin.sum_univ_three, Finset.mul_sum,
      Finset.sum_mul, ← Finset.sum_add_distrib]
    exact Finset.sum_congr rfl fun n _ => by ring
  obtain ⟨n, hn⟩ := hB
  rw [hsum]
  exact Finset.sum_pos' (fun i _ => div_nonneg (sq_nonneg _) (hD i).le)
    ⟨n, Finset.mem_univ n, div_pos (pow_pos (abs_pos.mpr hn) 2 |>.trans_eq (sq_abs _)) (hD n)⟩
```

## (f) Axial anisotropy from the g-values

For $\Lambda=\mathrm{diag}(p,p,q)$ with real $p,q$, show that

$$-\lambda^2S\cdot\Lambda\cdot S=\frac{\lambda}{2}(g_{zz}-g_{xx})S_z^2-\lambda^2p\,S\cdot S .$$

**Solution.** Write $S\cdot\Lambda\cdot S=p\,S\cdot S+(q-p)S_z^2$. Since $g_{zz}-g_{xx}=-2\lambda(q-p)$, the coefficient $-\lambda^2(q-p)$ equals $\lambda(g_{zz}-g_{xx})/2$.

For true spin matrices $S\cdot S$ is a constant, and the coefficient of $S_z^2$ is the zero-field parameter usually called $D$, not to be confused with the gaps $D_n$. Within this model, the g-values and $\lambda$ therefore fix the axial zero-field splitting of a spin of 1 or more. In a real ion, direct spin–spin coupling and excited states of other total spin, both absent here, can also contribute to it.

```lean
omit [DecidableEq m] in
/-- For an axial tensor `Λ = diag(p, p, q)`, the zero-field term `-lam² S·Λ·S` equals
`(lam/2) (g_zz - g_xx) S_z² - lam² p S·S`. -/
theorem axial_zero_field (lam p q : ℝ) (S : Fin 3 → Matrix m m ℂ) :
    -(lam ^ 2 • quadForm (Matrix.diagonal ![p, p, q]) S) =
      (lam / 2 * (gTensor lam (Matrix.diagonal ![p, p, q]) 2 2
        - gTensor lam (Matrix.diagonal ![p, p, q]) 0 0)) • (S 2 * S 2)
      - (lam ^ 2 * p) • (∑ a, S a * S a) := by
  simp only [quadForm, gTensor, Matrix.of_apply, Fin.sum_univ_three, Matrix.diagonal_apply,
    Matrix.one_apply, Fin.reduceEq, ↓reduceIte, Matrix.cons_val]
  module
```

## (g) Spin one half

Take $S_a$ to be half the Pauli matrices.

```lean
/-- The spin matrices of spin one half, half the Pauli matrices. -/
def spinHalf : Fin 3 → Matrix (Fin 2) (Fin 2) ℂ :=
  ![(1 / 2 : ℝ) • !![0, 1; 1, 0], (1 / 2 : ℝ) • !![0, -Complex.I; Complex.I, 0],
    (1 / 2 : ℝ) • !![1, 0; 0, -1]]
```

For symmetric $\Lambda$, show that

$$S\cdot\Lambda\cdot S=\tfrac14\,\mathrm{tr}\,\Lambda .$$

**Solution.** Here $S_a^2=\tfrac14$, and $S_aS_b+S_bS_a=0$ for $a\neq b$. By symmetry the off-diagonal entries of $\Lambda$ multiply these vanishing anticommutators, and the diagonal ones give the trace. The zero-field term shifts both levels equally, so the Cu(II) example has no zero-field splitting.

Lean compares the four matrix entries, real and imaginary parts separately, instead of using anticommutators.

```lean
/-- For spin one half and a symmetric tensor `Λ`, the operator `S·Λ·S` is the constant
`tr Λ / 4`. -/
theorem spinHalf_no_splitting {Λ : Matrix (Fin 3) (Fin 3) ℝ} (h : Λ.IsSymm) :
    quadForm Λ spinHalf = (Λ.trace / 4) • (1 : Matrix (Fin 2) (Fin 2) ℂ) := by
  have h10 : Λ 1 0 = Λ 0 1 := h.apply 0 1
  have h20 : Λ 2 0 = Λ 0 2 := h.apply 0 2
  have h21 : Λ 2 1 = Λ 1 2 := h.apply 1 2
  ext i j
  fin_cases i <;> fin_cases j <;> apply Complex.ext <;>
    simp [quadForm, spinHalf, Fin.sum_univ_three, Matrix.trace, h10, h20, h21] <;> ring

end

end PryceSpinHamiltonian
```

```lean
#print axioms PryceSpinHamiltonian.pryce_hamiltonian
#print axioms PryceSpinHamiltonian.field_term_pos
#print axioms PryceSpinHamiltonian.axial_zero_field
#print axioms PryceSpinHamiltonian.spinHalf_no_splitting
```

```
'PryceSpinHamiltonian.pryce_hamiltonian' depends on axioms: [propext, Classical.choice, Quot.sound]
'PryceSpinHamiltonian.field_term_pos' depends on axioms: [propext, Classical.choice, Quot.sound]
'PryceSpinHamiltonian.axial_zero_field' depends on axioms: [propext, Classical.choice, Quot.sound]
'PryceSpinHamiltonian.spinHalf_no_splitting' depends on axioms: [propext, Classical.choice, Quot.sound]
```
